import Mathlib

/-!
# Copper removal rate between asperity contacts for a current decaying with exponent 3/2

Copper in a slurry grows a passivating film, which pad asperities strip completely and instantly at intervals T. At time t after a contact the oxidation current density is i(t) = i₀(1 + t/t₀)^(−n), with positive constants i₀, t₀ and n. All oxidised metal is lost, no other metal is removed, and none is redeposited.

The theorems use x = T/t₀ > 0 and take n = 3/2, so −1/2 is 1 − n and x/2 is (n − 1)x.

Let R₀ be the recession rate of the fresh surface. Integrating the current over a cycle and applying Faraday's law gives the mean removal rate R, with R/R₀ = [(1 + x)^(1−n) − 1]/((1 − n)x). Wrongly using the final current i(T) for the whole cycle gives R_w = R₀(1 + x)^(−n). The error factor is E = R/R_w = [(1 + x)ⁿ − (1 + x)]/((n − 1)x).
-/

open Real

namespace CopperRemovalRateBetweenAsperityContacts

/-- For n = 3/2 and x > 0, the expression for the relative removal rate R/R₀, (1/√(1 + x) − 1)/(−x/2), equals 2/(√(1 + x)·(√(1 + x) + 1)). -/
theorem relative_removal_rate_for_exponent_three_halves (x : ℝ) (hx : 0 < x) (hne : (-1) / 2 * x ≠ 0) :
    (1 / √(1 + x) - 1) / ((-1) / 2 * x) = 2 / (√(1 + x) * (√(1 + x) + 1)) := by
  grind

/-- For n = 3/2 and x > 0, the expression for the ratio E of the true removal rate to the rate wrongly computed from the final current, ((√(1 + x))³ − (1 + x))/(x/2), equals 2(1 + x)/(√(1 + x) + 1). -/
theorem error_factor_for_exponent_three_halves (x : ℝ) (hx : 0 < x) :
    ((√(1 + x)) ^ 3 - (1 + x)) / (x / 2) = 2 * (1 + x) / (√(1 + x) + 1) := by
  grind

end CopperRemovalRateBetweenAsperityContacts
